import Mathlib

/-!
# Precursor depletion in a flow channel and the growth rate on a rotating wafer

A wafer rotates about its centre in the floor of a channel of height Hs. Gas in plug flow at constant speed Us carries a precursor of concentration C, which the floor consumes at the flux ks·C with constant coefficient ks. There is no loss to other walls and no diffusion along the flow. The coordinate xs, fixed in the reactor, is the distance downstream of the wafer centre, and Cs is the concentration at that centre. The growth rate, proportional to the flux and assumed unaffected by rotation, is R₀·exp(−xs/Ls), where R₀ is the rate at the centre and Ls = Us·Hs/ks is the depletion length. Half a turn carries a point of the wafer from xs to −xs. In the theorems all variables, including xs, are positive.
-/

open Real

namespace PrecursorDepletionInAFlowChannel

/-- Downstream of the wafer centre, the concentration profile C(xs) = Cs·exp(−xs/(Us·Hs/ks)) satisfies the plug-flow balance Us·Hs·dC/dxs = −ks·C. -/
theorem exponential_profile_satisfies_plug_flow_balance (xs Us Hs ks Cs : ℝ) (hxs : 0 < xs) (hUs : 0 < Us) (hHs : 0 < Hs) (hks : 0 < ks)
    (hCs : 0 < Cs) :
    Us * Hs * deriv (fun xs ↦ Cs * exp ((-xs) / (Us * Hs / ks))) xs = (-ks) * Cs * exp ((-xs) / (Us * Hs / ks)) := by
  have hder : HasDerivAt (fun xs ↦ Cs * exp ((-xs) / (Us * Hs / ks))) _ xs :=
    ((hasDerivAt_id' _).fun_neg.div_const (Us * Hs / ks)).exp.const_mul Cs
  rw [hder.deriv]
  field_simp

/-- The growth rates relative to the centre at the opposite positions xs and −xs, namely exp(−xs/Ls) and exp(xs/Ls), have the mean cosh(xs/Ls). -/
theorem mean_relative_rate_at_opposite_positions_eq_cosh (xs Ls : ℝ) (hxs : 0 < xs) (hLs : 0 < Ls) :
    (exp ((-xs) / Ls) + exp (xs / Ls)) / 2 = cosh (xs / Ls) := by
  simp only [Real.sinh_eq, Real.cosh_eq, Real.tanh_eq_sinh_div_cosh]
  field_simp
  ring

end PrecursorDepletionInAFlowChannel
